import Mathlib

/-!
# Afterpulsing and count noise in a single-photon avalanche diode

In a single-photon avalanche diode, photons and dark carriers start primary avalanches, which form a Poisson process of constant rate. An avalanche can cause one afterpulse, a further avalanche started by a carrier left in a trap. This happens with probability p, where 0 < p < 1, independently for each avalanche. The rate is low enough that every avalanche is counted, and the counting time is long enough that cut chains of afterpulses do not matter.

The noise is described by the variance of the count divided by its mean. This ratio is (1 + p)/(1 − p) if afterpulses can cause further afterpulses, and (1 + 3p)/(1 + p) if only primaries can cause them.
-/

open Real

namespace AfterpulsingAndCountNoiseInA

/-- The variance-to-mean ratio with full afterpulse chains, minus the ratio when only primaries can cause an afterpulse, equals 4p²/(1 − p²). -/
theorem variance_to_mean_ratio_full_chain_sub_single_afterpulse (p : ℝ) (hp : 0 < p) (hne : 1 - p ≠ 0) (hne1 : 1 - p ^ 2 ≠ 0) :
    (1 + p) / (1 - p) - (1 + 3 * p) / (1 + p) = 4 * p ^ 2 / (1 - p ^ 2) := by
  field_simp
  ring

/-- If F = (1 + p)/(1 − p) is the variance-to-mean ratio with full afterpulse chains, then (F − 1)/(F + 1) equals the afterpulse probability p. -/
theorem afterpulse_probability_from_variance_to_mean_ratio (p : ℝ) (hp : 0 < p) (hne : (1 + p) / (1 - p) + 1 ≠ 0) (hne1 : 1 - p ≠ 0) :
    ((1 + p) / (1 - p) - 1) / ((1 + p) / (1 - p) + 1) = p := by
  field_simp
  ring

end AfterpulsingAndCountNoiseInA
